import Mathlib

/-!
# Effective diffusivity of arsenic in uniformly phosphorus-doped germanium

Arsenic in germanium with a uniform phosphorus background diffuses as singly negative arsenic–vacancy pairs. Both donors are fully ionised, carriers obey Boltzmann statistics with np = nᵢ² (n electron, p hole, nᵢ intrinsic concentration), and local equilibrium and neutrality hold. Pairs are few and have constant diffusivity; pairs and charged vacancies are left out of the charge balance.

The arsenic and phosphorus concentrations divided by nᵢ are cc and bb. Then ss = √((cc + bb)² + 4) is (n + p)/nᵢ, and uu = (cc + bb + ss)/2 is n/nᵢ. The pair concentration is proportional to cc·uu², and ln uu is the electrostatic potential in units of the thermal voltage. The ratio g = uu²(1 + cc/ss) is the effective arsenic diffusivity divided by its field-free value at n = nᵢ. Derivatives are with respect to cc at fixed bb; log is the natural logarithm.
-/

open Real

namespace EffectiveDiffusivityOfArsenicInUniformly

/-- For positive arsenic and phosphorus concentrations, the pair diffusion term d(cc·uu²)/dcc and the drift term −cc·uu²·d(ln uu)/dcc add up to the scaled effective diffusivity g = uu²(1 + cc/ss). -/
theorem pair_diffusion_and_drift_sum_to_effective_diffusivity (cc bb ss uu g : ℝ) (hcc : 0 < cc) (hbb : 0 < bb) (ess : ss = √((cc + bb) ^ 2 + 4))
    (euu : uu = (cc + bb + ss) / 2) (eg : g = uu ^ 2 * (1 + cc / ss)) :
    deriv (fun cc ↦ cc * ((cc + bb + √((cc + bb) ^ 2 + 4)) / 2) ^ 2) cc - cc * uu ^ 2 * deriv (fun cc ↦ log ((cc + bb + √((cc + bb) ^ 2 + 4)) / 2)) cc = g := by
  subst eg euu ess
  have hder1 : HasDerivAt (fun cc ↦ cc * ((cc + bb + √((cc + bb) ^ 2 + 4)) / 2) ^ 2) _ cc :=
    (hasDerivAt_id' _).fun_mul (((((hasDerivAt_id' _).add_const bb).fun_add (((((hasDerivAt_id' _).add_const bb).fun_pow 2).add_const 4).sqrt (by positivity))).div_const 2).fun_pow 2)
  have hder2 : HasDerivAt (fun cc ↦ log ((cc + bb + √((cc + bb) ^ 2 + 4)) / 2)) _ cc :=
    ((((hasDerivAt_id' _).add_const bb).fun_add (((((hasDerivAt_id' _).add_const bb).fun_pow 2).add_const 4).sqrt (by positivity))).div_const 2).log (by positivity)
  rw [hder1.deriv, hder2.deriv]
  field_simp
  ring

/-- At a fixed phosphorus background bb > 0, the derivative of ln g with respect to the scaled arsenic concentration cc equals 3/√(bb² + 4) at cc = 0. -/
theorem log_diffusivity_slope_at_zero_arsenic (bb : ℝ) (hbb : 0 < bb) (hne : √((0 + bb) ^ 2 + 4) ≠ 0) :
    deriv (fun cc ↦ log (((cc + bb + √((cc + bb) ^ 2 + 4)) / 2) ^ 2 * (1 + cc / √((cc + bb) ^ 2 + 4)))) 0 = 3 / √(bb ^ 2 + 4) := by
  have hder : HasDerivAt (fun cc ↦ log (((cc + bb + √((cc + bb) ^ 2 + 4)) / 2) ^ 2 * (1 + cc / √((cc + bb) ^ 2 + 4)))) _ 0 :=
    ((((((hasDerivAt_id' _).add_const bb).fun_add (((((hasDerivAt_id' _).add_const bb).fun_pow 2).add_const 4).sqrt (by positivity))).div_const 2).fun_pow 2).fun_mul (((hasDerivAt_id' _).fun_div (((((hasDerivAt_id' _).add_const bb).fun_pow 2).add_const 4).sqrt (by positivity)) (by positivity)).const_add 1)).log (by positivity)
  rw [hder.deriv]
  field_simp
  ring

end EffectiveDiffusivityOfArsenicInUniformly
